import Mathlib

/-!
# Mode entropy and bond stiffnesses in an ordering alloy

A model alloy A₃B occupies a simple cubic lattice with three nearest-neighbour bonds per atom. The bonds are harmonic springs, and the nuclei obey classical statistics. In the ordered phase every neighbour of a B atom is an A atom, so each atom has on average 3/2 AA bonds, 3/2 AB bonds and no BB bonds. In the disordered phase all arrangements are equally probable, and a bond is AA, AB or BB with probability 9/16, 3/8 or 1/16.

For a vibrational mode of angular frequency ω at temperature T, t is the thermal energy k_B·T and w is the quantum ħω. The symbols la, lb and lab are the natural logarithms of the stiffnesses of AA, BB and AB bonds, in a common unit and at the same bond length in both phases.
-/

open Real

namespace ModeEntropyAndBondStiffnessesIn

/-- The negative free energy t·log(t/w) of a classical vibrational mode has the derivative 1 + log(t/w) with respect to t. This is the entropy of the mode in units of k_B. -/
theorem deriv_neg_free_energy_eq_mode_entropy (w t : ℝ) (hw : 0 < w) (ht : 0 < t) :
    deriv (fun t ↦ t * log (t / w)) t = 1 + log (t / w) := by
  have hder : HasDerivAt (fun t ↦ t * log (t / w)) _ t :=
    (hasDerivAt_id' _).fun_mul (((hasDerivAt_id' _).div_const w).log (by positivity))
  rw [hder.deriv]
  field_simp
  ring

/-- The mean sum of the logarithmic bond stiffnesses per atom in the disordered phase, minus that in the ordered phase, is 3/16 of la + lb − 2·lab. -/
theorem log_stiffness_disordered_sub_ordered (la lb lab : ℝ) :
    3 * (9 / 16 * la + 3 / 8 * lab + 1 / 16 * lb) - (3 / 2 * la + 3 / 2 * lab) = 3 / 16 * (la + lb - 2 * lab) := by
  ring

end ModeEntropyAndBondStiffnessesIn
